import Mathlib

/-!
# Linear size distribution in a group of voids

Voids in silicon are sorted by size, the number of missing atoms, and W consecutive sizes form a group. Q is the total concentration of voids in the group, and d is the distance by which their mean size lies below the centre of the group. Inside the group the concentrations are represented by the linear function of size that reproduces Q and the mean size. At a distance x above the centre its value is Q/W · (1 − 12·d·x/(W² − 1)). This function is nonnegative at all sizes of the group exactly when the mean size is at most (W + 1)/6 away from the centre, on either side. A doubling group covers the sizes W + 1 to 2W, so its centre is (3W + 1)/2.
-/

open Real

namespace LinearSizeDistributionInAGroup

/-- At the largest size of the group, (W − 1)/2 above the centre, the linear distribution has the value Q/W · (1 − 6d/(W + 1)). -/
theorem linear_distribution_at_largest_size (W d Q : ℝ) (hW : 0 < W) (hd : 0 < d) (hQ : 0 < Q) (hne : W ^ 2 - 1 ≠ 0) :
    Q / W * (1 - 12 * d * (W - 1 - (W - 1) / 2) / (W ^ 2 - 1)) = Q / W * (1 - 6 * d / (W + 1)) := by
  field_simp
  ring

/-- For a group covering the sizes W + 1 to 2W, the lower limit of the mean size, (W + 1)/6 below the centre, is (4W + 1)/3. -/
theorem lower_limit_of_mean_size_in_doubling_group (W : ℝ) (hW : 0 < W) :
    (3 * W + 1) / 2 - (W + 1) / 6 = (4 * W + 1) / 3 := by
  ring

/-- For the same group, the upper limit of the mean size, (W + 1)/6 above the centre, is (5W + 2)/3. -/
theorem upper_limit_of_mean_size_in_doubling_group (W : ℝ) (hW : 0 < W) :
    (3 * W + 1) / 2 + (W + 1) / 6 = (5 * W + 2) / 3 := by
  ring

end LinearSizeDistributionInAGroup
